import Mathlib

/-!
# Squeezing a mechanical oscillator with two tones

A mechanical oscillator has quadratures Xs, Ps, energy decay rate Gam and bath occupation n_th, with Ns = 1+2n_th; x is the variance of Xs relative to vacuum. Parametric driving, adding λ to the damping Gam/2 of Xs, gives steady x = Gam·Ns/(Gam+2λ) for λ < Gam/2.

Alternatively, a cavity (quadratures Us, Vs; energy decay rate κ; vacuum bath) is driven on its red and blue sidebands with couplings G₋ > G₊. Define Ss = G₋+G₊, Ds = G₋−G₊, rho = G₊/G₋ and the cooperativity Cs = 4G₋²/(κ·Gam). A readout cavity (quadratures U2, V₂) has coupling Gr on both sidebands. In the linearised rotating-wave approximation, H/ħ = −Ss·Us·Xs − Ds·Vs·Ps − 2·Gr·U2·Xs; the theorems treat quadratures as real variables. The steady variance is x = (Gam·Ns+κf)/(κ+Gam), where f = [Ns+Cs(1−rho)²]/[1+Cs(1−rho²)]. Finally, fs is the positive root of fs + Cs·fs²/(1+fs) = Ns.
-/

open Real

namespace SqueezingAMechanicalOscillatorWithTwo

/-- At the instability threshold λ = Gam/2 of parametric driving, the expression Gam·Ns/(Gam + 2λ) for the variance equals Ns/2. -/
theorem parametric_variance_at_threshold (Gam Ns : ℝ) (hGam : 0 < Gam) (hNs : 0 < Ns) :
    Gam * Ns / (Gam + 2 * (Gam / 2)) = Ns / 2 := by
  field_simp
  ring

/-- With Ns written as fs + Cs·fs²/(1 + fs), the numerator of f minus fs times its denominator equals Cs·(1 + fs) times the square of rho − 1/(1 + fs). -/
theorem completed_square_in_tone_ratio (Cs fs rho : ℝ) (hCs : 0 < Cs) (hfs : 0 < fs) (hrho : 0 < rho) :
    fs + Cs * fs ^ 2 / (1 + fs) + Cs * (1 - rho) ^ 2 - fs * (1 + Cs * (1 - rho ^ 2)) = Cs * (1 + fs) * (rho - 1 / (1 + fs)) ^ 2 := by
  field_simp
  ring

end SqueezingAMechanicalOscillatorWithTwo
